import Mathlib

/-!
# Double-barrier height at a charged grain boundary

A donor-doped SrTiO₃ film is modelled as a row of equal grains of width ws with planar, parallel boundaries and no applied voltage. Boundary traps, neutral when empty, hold electrons taken from the depleted layers on both sides. The donors are uniform and fully ionised, each with charge +qs, and the depleted layers contain no mobile electrons and have abrupt edges.

qs is the elementary charge, es the static permittivity (vacuum permittivity included, independent of field), Ns the number of donors per volume, Qs the number of traps per boundary area, and ns the number of filled traps per boundary area. By neutrality, ns / (2 * Ns) is the thickness of the depleted layer on each side of a boundary. The barrier is the conduction-band edge at a boundary minus that at the midpoint of a grain.
-/

open Real

namespace DoubleBarrierHeightAtACharged

/-- With the layer thickness ns/(2Ns) inserted, the barrier qs²·Ns·(thickness)²/(2es) equals qs²ns²/(8es·Ns). -/
theorem barrier_from_depletion_thickness (qs es Ns ns : ℝ) (hqs : 0 < qs) (hes : 0 < es) (hNs : 0 < Ns) (hns : 0 < ns) :
    qs ^ 2 * Ns * (ns / (2 * Ns)) ^ 2 / (2 * es) = qs ^ 2 * ns ^ 2 / (8 * es * Ns) := by
  field_simp
  ring

/-- With the layer thickness ns/(2Ns) inserted, the electrostatic energy per boundary area, qs²Ns²·(thickness)³/(3es), equals qs²ns³/(24es·Ns). -/
theorem electrostatic_energy_from_depletion_thickness (qs es Ns ns : ℝ) (hqs : 0 < qs) (hes : 0 < es) (hNs : 0 < Ns) (hns : 0 < ns) :
    qs ^ 2 * Ns ^ 2 * (ns / (2 * Ns)) ^ 3 / (3 * es) = qs ^ 2 * ns ^ 3 / (24 * es * Ns) := by
  field_simp
  ring

/-- The derivative of the electrostatic energy per boundary area with respect to the number of filled traps per area, at fixed donor density, is the barrier expression qs²ns²/(8es·Ns). -/
theorem deriv_electrostatic_energy_eq_barrier (qs es Ns ns : ℝ) (hqs : 0 < qs) (hes : 0 < es) (hNs : 0 < Ns) (hns : 0 < ns) :
    deriv (fun ns ↦ qs ^ 2 * ns ^ 3 / (24 * es * Ns)) ns = qs ^ 2 * ns ^ 2 / (8 * es * Ns) := by
  have hder : HasDerivAt (fun ns ↦ qs ^ 2 * ns ^ 3 / (24 * es * Ns)) _ ns :=
    (((hasDerivAt_id' _).fun_pow 3).const_mul (qs ^ 2)).div_const (24 * es * Ns)
  rw [hder.deriv]
  ring

/-- The barrier expression for completely filled traps, qs²Qs²/(8es·Ns), has the derivative −qs²ws²/(8es) with respect to the donor density Ns at Ns = Qs/ws. -/
theorem filled_trap_barrier_slope_at_peak_doping (qs es ws Qs : ℝ) (hqs : 0 < qs) (hes : 0 < es) (hws : 0 < ws) (hQs : 0 < Qs) :
    deriv (fun Ns ↦ qs ^ 2 * Qs ^ 2 / (8 * es * Ns)) (Qs / ws) = (-qs ^ 2) * ws ^ 2 / (8 * es) := by
  have hder : HasDerivAt (fun Ns ↦ qs ^ 2 * Qs ^ 2 / (8 * es * Ns)) _ (Qs / ws) :=
    (hasDerivAt_const _ (qs ^ 2 * Qs ^ 2)).fun_div ((hasDerivAt_id' _).const_mul (8 * es)) (by positivity)
  rw [hder.deriv]
  field_simp
  ring

end DoubleBarrierHeightAtACharged
